import Mathlib

/-!
# Overlap charge transfer and the Coulomb energy of a rocksalt crystal

A rocksalt crystal is a static lattice of point ions, with charges ±Zs·e without overlap. Each nearest-neighbour bond of length r adds +e·f(r) to its cation and −e·f(r) to its anion, and has a pair energy φ(r). There are six bonds per ion pair. Energies are in units of e²/(4πε₀r₀), where r₀ is the reference nearest-neighbour distance. To first order in f, the Coulomb energy per ion pair is −Ms·Zs·(Zs + 12f)/x, with Madelung constant Ms and spacing x = r/r₀. In the first theorem, x instead denotes the transfer per bond as the variable of differentiation. The symbol fs is the transfer f (at r₀ in the second theorem, at spacing x in the third), gs is r₀·df/dr at r₀, and y is φ at spacing x. The theorems assume Zs, fs, gs, Ms, y and the spacing positive.
-/

open Real

namespace OverlapChargeTransferAndTheCoulomb

/-- Expanded to first order in the transfer per bond fs, the squared charge number (Zs + 6·fs)² gives Zs·(Zs + 12·fs). -/
theorem squared_ionic_charge_to_first_order_in_transfer (Zs fs : ℝ) (hZs : 0 < Zs) (hfs : 0 < fs) :
    Zs ^ 2 + fs * deriv (fun x ↦ (Zs + 6 * x) ^ 2) 0 = Zs * (Zs + 12 * fs) := by
  have hder : HasDerivAt (fun x ↦ (Zs + 6 * x) ^ 2) _ 0 :=
    (((hasDerivAt_id' _).const_mul 6).const_add Zs).fun_pow 2
  rw [hder.deriv]
  ring

/-- With the linear transfer f = fs + gs·(x − 1), the derivative of minus the Coulomb energy per ion pair with respect to the spacing x, taken at x = 1 and divided by the six bonds, equals (Ms/6)·(12·Zs·gs − Zs·(Zs + 12·fs)). -/
theorem minus_coulomb_energy_slope_per_bond (Zs fs gs Ms : ℝ) (hZs : 0 < Zs) (hfs : 0 < fs) (hgs : 0 < gs) (hMs : 0 < Ms) :
    deriv (fun x ↦ Ms * Zs * (Zs + 12 * (fs + gs * (x - 1))) / x) 1 / 6 = Ms / 6 * (12 * Zs * gs - Zs * (Zs + 12 * fs)) := by
  have hder : HasDerivAt (fun x ↦ Ms * Zs * (Zs + 12 * (fs + gs * (x - 1))) / x) _ 1 :=
    (((((((hasDerivAt_id' _).sub_const 1).const_mul gs).const_add fs).const_mul 12).const_add Zs).const_mul (Ms * Zs)).fun_div (hasDerivAt_id' _) (by positivity)
  rw [hder.deriv]
  ring

/-- At spacing x, a cubic crystal with fixed charges ±Zs·e and bond energy y − 2·Ms·Zs·fs/x has the same energy per ion pair as one with bond energy y and transfer fs kept to first order. -/
theorem fixed_charges_with_shifted_pair_energy_match_transfer_energy (x y Zs fs Ms : ℝ) (hx : 0 < x) (hy : 0 < y) (hZs : 0 < Zs) (hfs : 0 < fs) (hMs : 0 < Ms) :
    (-Ms) * Zs ^ 2 / x + 6 * (y - 2 * Ms * Zs * fs / x) = (-Ms) * Zs * (Zs + 12 * fs) / x + 6 * y := by
  ring

end OverlapChargeTransferAndTheCoulomb
